import Mathlib

/-!
# Bikerman lattice electrolyte: mean cell charge and saturated layers

A z:z electrolyte at a planar electrode is divided into cubic cells of edge a, each empty or holding one ion. The bulk packing fraction is nu. Potentials, relative to the bulk, are in units of kT/(ze), and lengths in Debye lengths λ; hs = a/λ.

In the first two theorems u is a cell's local potential. The cell is empty, holds a cation or holds an anion with weights 1 − nu, (nu/2)exp(−u) and (nu/2)exp(u). Their sum is Dn = 1 − nu + nu·cosh u, and f = sinh u/Dn.

In the last theorem each layer's charge lies on its central plane, and u and Qs are the reduced potential and field at the first layer's back face. If that layer is saturated with anions, Gauss's law gives the field Qs + hs/nu at the electrode, and the potential there exceeds u by hs times the mean of both fields.
-/

open Real

namespace BikermanLatticeElectrolyteMeanCellCharge

/-- For a positive local potential u, the mean charge of a cell in units of ze, the cation weight minus the anion weight divided by the sum of all three weights, equals −nu·f. -/
theorem mean_cell_charge_eq_neg_nu_mul_f (u nu Dn f : ℝ) (hu : 0 < u) (hnu : 0 < nu) (hne : Dn ≠ 0)
    (hne1 : 1 - nu + nu / 2 * exp (-u) + nu / 2 * exp u ≠ 0)
    (eDn : Dn = 1 - nu + nu * cosh u) (ef : f = sinh u / Dn) :
    (nu / 2 * exp (-u) - nu / 2 * exp u) / (1 - nu + nu / 2 * exp (-u) + nu / 2 * exp u) = (-nu) * f := by
  subst ef eDn
  simp only [Real.sinh_eq, Real.cosh_eq, Real.tanh_eq_sinh_div_cosh]
  field_simp
  ring

/-- At a positive local potential u, the derivative of ln(1 − nu + nu·cosh u)/nu with respect to u equals f. -/
theorem deriv_log_weight_sum_div_nu_eq_f (u nu Dn f : ℝ) (hu : 0 < u) (hnu : 0 < nu) (hne : Dn ≠ 0)
    (eDn : Dn = 1 - nu + nu * cosh u) (ef : f = sinh u / Dn) :
    deriv (fun u ↦ log (1 - nu + nu * cosh u) / nu) u = f := by
  subst ef eDn
  have hder : HasDerivAt (fun u ↦ log (1 - nu + nu * cosh u) / nu) _ u :=
    ((((hasDerivAt_id' _).cosh.const_mul nu).const_add (1 - nu)).log (by positivity)).div_const nu
  rw [hder.deriv]
  field_simp

/-- Across a saturated layer, where the field rises from Qs to Qs + hs/nu and the potential rises from u by hs times the mean of these two fields, the potential minus nu/2 times the squared field keeps the value u − nu·Qs²/2. -/
theorem saturated_layer_preserves_potential_minus_half_nu_field_sq (u nu hs Qs : ℝ) (hu : 0 < u) (hnu : 0 < nu) (hhs : 0 < hs) (hQs : 0 < Qs) :
    u + hs * (Qs + (Qs + hs / nu)) / 2 - nu * (Qs + hs / nu) ^ 2 / 2 = u - nu * Qs ^ 2 / 2 := by
  field_simp
  ring

end BikermanLatticeElectrolyteMeanCellCharge
